import Mathlib

/-!
# Level occupation of an atom leaving a metal: integrating factor and prefactor

An atom leaves a metal with constant normal velocity vv. It carries one level of fixed energy, coupled to a wide band of non-interacting electrons. At time t the level's half-width is Δ(t) = Dz·exp(−g·vv·t), where Dz is the initial half-width and g is the width's decay constant per unit distance; hb is the reduced Planck constant. Put w = hb·g·vv, s(t) = Δ(t)/w and s₀ = Dz/w.

The level's amplitude a obeys da/dt + (Δ(t)/hb)·a = source term, with integrating factor exp(−s(t)). The metal's contribution to the final occupation is Dz/(π·hb²) times an integral of |J|² over the filled energies, where J is a time integral along the path. Measuring energy in units of w brings a factor w, and replacing t by s in J brings a factor 1/(g²·vv²·s₀).
-/

open Real

namespace LevelOccupationOfAnAtomLeaving

/-- For the particular trial function a(t) = cos t + t² and t > 0, the time derivative of a(t)·exp(−s(t)) equals exp(−s(t))·(da/dt + Δ(t)·a(t)/hb). -/
theorem integrating_factor_identity_for_trial_amplitude (t Dz hb g vv : ℝ) (ht : 0 < t) (hDz : 0 < Dz) (hhb : 0 < hb) (hg : 0 < g) (hvv : 0 < vv) :
    deriv (fun t ↦ (cos t + t ^ 2) * exp ((-Dz) * exp ((-g) * vv * t) / (hb * g * vv))) t = exp ((-Dz) * exp ((-g) * vv * t) / (hb * g * vv)) * ((-sin t) + 2 * t + Dz * exp ((-g) * vv * t) * (cos t + t ^ 2) / hb) := by
  have hder : HasDerivAt (fun t ↦ (cos t + t ^ 2) * exp ((-Dz) * exp ((-g) * vv * t) / (hb * g * vv))) _ t :=
    ((hasDerivAt_id' _).cos.fun_add ((hasDerivAt_id' _).fun_pow 2)).fun_mul ((((hasDerivAt_id' _).const_mul ((-g) * vv)).exp.const_mul (-Dz)).div_const (hb * g * vv)).exp
  rw [hder.deriv]
  field_simp
  ring

/-- The constants in front of the energy integral for the final occupation combine to Dz·w/(π·hb²·g²·vv²·s₀) = 1/π. -/
theorem occupation_prefactor_eq_one_div_pi (Dz hb g vv : ℝ) (hDz : 0 < Dz) (hhb : 0 < hb) (hg : 0 < g) (hvv : 0 < vv) :
    Dz * (hb * g * vv) / (π * hb ^ 2 * g ^ 2 * vv ^ 2 * (Dz / (hb * g * vv))) = 1 / π := by
  field_simp

end LevelOccupationOfAnAtomLeaving
